import Mathlib

/-!
# Permittivity of a film with aligned ellipsoidal pores

A solid matrix of relative permittivity k contains aligned, empty ellipsoidal pores of equal shape, with volume fraction p. L is the depolarisation factor of a pore along the field, which points along a principal axis; Lx and Lz are its values in the film plane and along the film normal. By the Maxwell Garnett premise, each pore responds like a single void in an unbounded matrix whose far field is the mean matrix field. A is the field in a pore divided by that mean matrix field. kMG is the effective relative permittivity of the film along the field, and kSph is its value for spherical pores.

In a uniaxial collapse, a film with spherical pores and initial porosity q loses the fraction x of its thickness. Its lateral size, its solid volume and the in-plane semi-axes of the pores stay fixed. Volumes are in units of the initial film volume.
-/

open Real

namespace PermittivityOfAFilmWithAligned

/-- For a spherical void, with depolarisation factor 1/3, the ratio of the field inside to the matrix field is 3k/(2k + 1). -/
theorem field_ratio_in_spherical_void (k : ℝ) (hk : 0 < k) (hne : k - 1 / 3 * (k - 1) ≠ 0) :
    k / (k - 1 / 3 * (k - 1)) = 3 * k / (2 * k + 1) := by
  grind

/-- With A = k/(k − L(k − 1)), the ratio of the volume-averaged displacement (divided by ε₀) to the volume-averaged field equals kMG = k − pk(k − 1)/(k − (1 − p)L(k − 1)). -/
theorem effective_permittivity_from_averaged_fields (k p L A kMG : ℝ) (hk : 0 < k) (hp : 0 < p) (hL : 0 < L) (hne : k - L * (k - 1) ≠ 0)
    (hne1 : k - (1 - p) * L * (k - 1) ≠ 0) (hne2 : 1 - p + p * A ≠ 0)
    (eA : A = k / (k - L * (k - 1)))
    (ekMG : kMG = k - p * k * (k - 1) / (k - (1 - p) * L * (k - 1))) :
    ((1 - p) * k + p * A) / (1 - p + p * A) = kMG := by
  subst ekMG eA
  grind

/-- At depolarisation factor 0, the effective permittivity is (1 − p)k + p, the law of layers lying along the field. -/
theorem zero_depolarisation_gives_layers_along_field (k p : ℝ) (hk : 0 < k) (hp : 0 < p) (hne : k - (1 - p) * 0 * (k - 1) ≠ 0) :
    k - p * k * (k - 1) / (k - (1 - p) * 0 * (k - 1)) = (1 - p) * k + p := by
  grind

/-- At depolarisation factor 1, the reciprocal of the effective permittivity is (1 − p)/k + p, the law of layers stacked along the field. -/
theorem unit_depolarisation_gives_layers_stacked_along_field (k p : ℝ) (hk : 0 < k) (hp : 0 < p)
    (hne : k - p * k * (k - 1) / (k - (1 - p) * 1 * (k - 1)) ≠ 0)
    (hne1 : k - (1 - p) * 1 * (k - 1) ≠ 0) :
    1 / (k - p * k * (k - 1) / (k - (1 - p) * 1 * (k - 1))) = (1 - p) / k + p := by
  grind

/-- At fixed k and p, the derivative of the effective permittivity with respect to L is −p(1 − p)k(k − 1)²/(k − (1 − p)L(k − 1))². -/
theorem deriv_effective_permittivity_wrt_depolarisation_factor (k p L : ℝ) (hk : 0 < k) (hp : 0 < p) (hL : 0 < L) (hne : k - (1 - p) * L * (k - 1) ≠ 0)
    (hne1 : (k - (1 - p) * L * (k - 1)) ^ 2 ≠ 0) :
    deriv (fun L ↦ k - p * k * (k - 1) / (k - (1 - p) * L * (k - 1))) L = (-p) * (1 - p) * k * (k - 1) ^ 2 / (k - (1 - p) * L * (k - 1)) ^ 2 := by
  have hder : HasDerivAt (fun L ↦ k - p * k * (k - 1) / (k - (1 - p) * L * (k - 1))) _ L :=
    ((hasDerivAt_const _ (p * k * (k - 1))).fun_div ((((hasDerivAt_id' _).const_mul (1 - p)).mul_const (k - 1)).const_sub k) hne).const_sub k
  rw [hder.deriv]
  ring

/-- For spherical pores, the effective permittivity satisfies (kSph − k)/(kSph + 2k) = p(1 − k)/(1 + 2k). -/
theorem maxwell_garnett_relation_for_spherical_pores (k p kSph : ℝ) (hk : 0 < k) (hp : 0 < p) (hne : k - (1 - p) * (1 / 3) * (k - 1) ≠ 0)
    (hne1 : kSph + 2 * k ≠ 0)
    (ekSph : kSph = k - p * k * (k - 1) / (k - (1 - p) * (1 / 3) * (k - 1))) :
    (kSph - k) / (kSph + 2 * k) = p * (1 - k) / (1 + 2 * k) := by
  subst ekSph
  grind

/-- The in-plane effective permittivity minus the normal one equals p(1 − p)k(k − 1)²(Lz − Lx), divided by the product of k − (1 − p)Lx(k − 1) and k − (1 − p)Lz(k − 1). -/
theorem in_plane_minus_normal_permittivity (k p Lx Lz : ℝ) (hk : 0 < k) (hp : 0 < p) (hLx : 0 < Lx) (hLz : 0 < Lz)
    (hne : k - (1 - p) * Lx * (k - 1) ≠ 0) (hne1 : k - (1 - p) * Lz * (k - 1) ≠ 0)
    (hne2 : (k - (1 - p) * Lx * (k - 1)) * (k - (1 - p) * Lz * (k - 1)) ≠ 0) :
    k - p * k * (k - 1) / (k - (1 - p) * Lx * (k - 1)) - (k - p * k * (k - 1) / (k - (1 - p) * Lz * (k - 1))) = p * (1 - p) * k * (k - 1) ^ 2 * (Lz - Lx) / ((k - (1 - p) * Lx * (k - 1)) * (k - (1 - p) * Lz * (k - 1))) := by
  grind

/-- With the porosity (q − x)/(1 − x) after collapse, the solid volume in the film of volume 1 − x equals the initial solid volume 1 − q. -/
theorem collapsed_porosity_conserves_solid_volume (x q : ℝ) (hx : 0 < x) (hq : 0 < q) (hne : 1 - x ≠ 0) :
    (1 - (q - x) / (1 - x)) * (1 - x) = 1 - q := by
  field_simp
  ring

/-- The initial pore volume q multiplied by the pore aspect ratio 1 − x/q equals the porosity after collapse, (q − x)/(1 − x), multiplied by the final film volume 1 − x. -/
theorem flattened_pore_volume_matches_collapsed_porosity (x q : ℝ) (hx : 0 < x) (hq : 0 < q) (hne : 1 - x ≠ 0) :
    q * (1 - x / q) = (q - x) / (1 - x) * (1 - x) := by
  field_simp

end PermittivityOfAFilmWithAligned
